import Mathlib

/-!
# Freezing of an ingot cooled from below through its crucible

An ingot with constant cross-section and insulated sides freezes upward from a flat bottom. The melt stays at its melting temperature Tm, and a sink below the crucible is at Tc < Tm. The front is a sharp plane, the solid and crucible base have zero heat capacity, and all parameters are constant. The latent heat released at the front then flows to the sink through the solid and the crucible in series.

Here kk is the solid's thermal conductivity, hh the conductance per area between ingot and sink, dd = Tm − Tc, and cc = ρL the latent heat per volume (solid density times latent heat per mass). The time since freezing began is tt, the frozen height at that time is sf, and the finished ingot's height is HH. In this model the total freezing time is (cc/dd)·(HH/hh + HH²/(2·kk)).
-/

open Real

namespace FreezingOfAnIngotCooledFrom

/-- For positive parameters and tt > 0, the front position sf = √((kk/hh)² + 2·kk·dd·tt/cc) − kk/hh satisfies the heat balance: cc times its derivative with respect to tt equals the heat flux dd/(1/hh + sf/kk) through crucible and solid in series. -/
theorem front_position_satisfies_heat_balance (kk hh dd cc tt sf : ℝ) (hkk : 0 < kk) (hhh : 0 < hh) (hdd : 0 < dd) (hcc : 0 < cc)
    (htt : 0 < tt) (hne : 1 / hh + sf / kk ≠ 0)
    (esf : sf = √((kk / hh) ^ 2 + 2 * kk * dd * tt / cc) - kk / hh) :
    cc * deriv (fun tt ↦ √((kk / hh) ^ 2 + 2 * kk * dd * tt / cc) - kk / hh) tt = dd / (1 / hh + sf / kk) := by
  subst esf
  have hder : HasDerivAt (fun tt ↦ √((kk / hh) ^ 2 + 2 * kk * dd * tt / cc) - kk / hh) _ tt :=
    (((((hasDerivAt_id' _).const_mul (2 * kk * dd)).div_const cc).const_add ((kk / hh) ^ 2)).sqrt (by positivity)).sub_const (kk / hh)
  rw [hder.deriv]
  field_simp
  ring

/-- Doubling the height HH multiplies HH/hh + HH²/(2·kk), the freezing time without its prefactor cc/dd, by 4 − 4/(2 + B), where B = hh·HH/kk. -/
theorem freezing_time_ratio_for_doubled_height (kk hh HH : ℝ) (hkk : 0 < kk) (hhh : 0 < hh) (hHH : 0 < HH) :
    (2 * HH / hh + (2 * HH) ^ 2 / (2 * kk)) / (HH / hh + HH ^ 2 / (2 * kk)) = 4 - 4 / (2 + hh * HH / kk) := by
  field_simp
  ring

end FreezingOfAnIngotCooledFrom
